import Mathlib

/-!
# Chief rays and lens pitch of a microlens array

A microlens array sits on flat, parallel transparent layers above a square grid of photodiodes. The chief ray of a pixel runs in a medium of index 1 from the exit-pupil centre, on the optical axis, to the microlens vertex, and is then refracted into the layers. The pupil centre lies at distance z from the plane of the vertices, and r is the distance of a vertex from the axis.

In the derivative theorem there is a single layer of thickness h and index n > 1, with a = h/n and k = 1 − 1/n². In the pitch theorems, t is the reduced thickness of the whole stack, the sum of hᵢ/nᵢ over its layers, and a is the photodiode pitch. There the lens pitch is the small-angle one, a/(1 + t/z), which is z/(z + t) times the photodiode pitch.
-/

open Real

namespace ChiefRaysAndLensPitchOf

/-- For a single layer, the distance from the axis at which the chief ray lands is r + a(r/z)/√(1 + k(r/z)²). Its derivative with respect to the vertex distance r is 1 + (a/z)/(1 + k(r/z)²)^(3/2). -/
theorem deriv_chief_ray_landing_distance (k z r a : ℝ) (hk : 0 < k) (hz : 0 < z) (hr : 0 < r) (ha : 0 < a) :
    deriv (fun r ↦ r + a * (r / z) / √(1 + k * (r / z) ^ 2)) r = 1 + a / z * (1 / (√(1 + k * (r / z) ^ 2)) ^ 3) := by
  have hder : HasDerivAt (fun r ↦ r + a * (r / z) / √(1 + k * (r / z) ^ 2)) _ r :=
    (hasDerivAt_id' _).fun_add ((((hasDerivAt_id' _).div_const z).const_mul a).fun_div ((((((hasDerivAt_id' _).div_const z).fun_pow 2).const_mul k).const_add 1).sqrt (by positivity)) (by positivity))
  rw [hder.deriv]
  grind

/-- The small-angle lens pitch a/(1 + t/z) exceeds its first-order form a(1 − t/z) by exactly a(t/z)²/(1 + t/z). -/
theorem lens_pitch_sub_first_order_pitch (t z a : ℝ) (ht : 0 < t) (hz : 0 < z) (ha : 0 < a) :
    a / (1 + t / z) - a * (1 - t / z) = a * (t / z) ^ 2 / (1 + t / z) := by
  field_simp
  ring

/-- The ratio of lens pitch to photodiode pitch, z/(z + t), equals one minus the ratio of the reduced thickness t to the reduced distance z + t from the pupil to the photodiode plane. -/
theorem pitch_ratio_eq_one_sub_thickness_ratio (t z : ℝ) (ht : 0 < t) (hz : 0 < z) :
    z / (z + t) = 1 - t / (z + t) := by
  field_simp
  ring

end ChiefRaysAndLensPitchOf
